import Mathlib

/-!
# Placement tolerance of a self-aligned block on multi-colour hard-mask lines

Parallel hard-mask lines at pitch ps consist of ks cyclically repeating, mutually etch-selective materials. An etch through a block-mask opening must clear one target line and spare the nearest lines of the same material, ks·ps away. The effective line width ws is the line width plus an etch margin on each side. An opening prints with its drawn width plus the bias bs. Without random edge errors, a narrow opening of drawn width Da leaves no residue when off-centre by at most the residue limit u = (Da+bs−ws)/2. A wide opening of drawn width Db damages no other line when off-centre by at most the damage limit v = ks·ps−(Db+bs+ws)/2. The best printed width is ks·ps, with placement tolerance (ks·ps−ws)/2. The length ls is a common increment, and hs is an extra bias of the wide opening. The theorems take all variables positive.
-/

open Real

namespace PlacementToleranceOfASelfAligned

/-- For lines whose effective width is half the pitch, the ratio of the placement tolerance with ks materials to that with one material is 2·ks − 1. -/
theorem tolerance_gain_at_half_pitch_width (ks ps : ℝ) (hks : 0 < ks) (hps : 0 < ps) (hne : ps - ps / 2 ≠ 0) :
    (ks * ps - ps / 2) / (ps - ps / 2) = 2 * ks - 1 := by
  field_simp
  ring

/-- Adding the same length ls to the same-material spacing ks·ps, the bias bs and the effective width ws leaves the damage limit v unchanged. -/
theorem damage_limit_unchanged_by_common_increment (ks ps ws bs Db ls : ℝ) (hks : 0 < ks) (hps : 0 < ps) (hws : 0 < ws) (hbs : 0 < bs)
    (hDb : 0 < Db) (hls : 0 < ls) :
    ks * ps + ls - (Db + (bs + ls) + (ws + ls)) / 2 = ks * ps - (Db + bs + ws) / 2 := by
  ring

/-- When both openings have the same bias, the mean of the residue and damage limits plus a quarter of the difference of the drawn widths, (u + v)/2 + (Db − Da)/4, equals the placement tolerance (ks·ps − ws)/2. -/
theorem tolerance_from_residue_and_damage_limits (ks ps ws bs Da Db : ℝ) (hks : 0 < ks) (hps : 0 < ps) (hws : 0 < ws) (hbs : 0 < bs)
    (hDa : 0 < Da) (hDb : 0 < Db) :
    ((Da + bs - ws) / 2 + (ks * ps - (Db + bs + ws) / 2)) / 2 + (Db - Da) / 4 = (ks * ps - ws) / 2 := by
  ring

/-- When both openings have the same bias, v − u + (Da + Db)/2 equals ks·ps − bs, the drawn width that prints at the best width ks·ps. -/
theorem best_drawn_width_from_residue_and_damage_limits (ks ps ws bs Da Db : ℝ) (hks : 0 < ks) (hps : 0 < ps) (hws : 0 < ws) (hbs : 0 < bs)
    (hDa : 0 < Da) (hDb : 0 < Db) :
    ks * ps - (Db + bs + ws) / 2 - (Da + bs - ws) / 2 + (Da + Db) / 2 = ks * ps - bs := by
  ring

/-- If the wide opening has bias bs + hs while the narrow one has bias bs, then (u + v)/2 + (Db − Da)/4, with v taken at the bias bs + hs, falls short of the placement tolerance (ks·ps − ws)/2 by hs/4. -/
theorem extra_bias_lowers_inferred_tolerance (ks ps ws bs Da Db hs : ℝ) (hks : 0 < ks) (hps : 0 < ps) (hws : 0 < ws) (hbs : 0 < bs)
    (hDa : 0 < Da) (hDb : 0 < Db) (hhs : 0 < hs) :
    ((Da + bs - ws) / 2 + (ks * ps - (Db + bs + hs + ws) / 2)) / 2 + (Db - Da) / 4 = (ks * ps - ws) / 2 - hs / 4 := by
  ring

end PlacementToleranceOfASelfAligned
